import Mathlib

/-!
# Growth of absorption with absorber column in the Goody and Malkmus band models

Spectral lines lie at random, independent positions along the wavenumber axis, and their absorption coefficients add. All have a Lorentz profile with the same half-width at half maximum g. At each wavenumber the transmission falls exponentially with the absorber column u. The ensemble mean transmission is T = exp(−W/d), where d is the line spacing parameter and W is a width in wavenumber.

The models differ in the number n(s) of lines per unit wavenumber and unit strength s. Goody's model has n(s) = exp(−s/w)/(w d), where w is the mean line strength and d the mean spacing. Malkmus's model has n(s) = exp(−s/(4w))/(4 d s), where w and d are effective parameters. The theorems take the resulting closed formulas for W as given, with u, w and g positive.
-/

open Real

namespace GrowthOfAbsorptionWithAbsorberColumn

/-- For the Goody width W = wu/√(1 + wu/(πg)), the derivative with respect to the absorber column u is w(1 + wu/(2πg))/(1 + wu/(πg))^(3/2). -/
theorem deriv_goody_width_wrt_column (u w g : ℝ) (hu : 0 < u) (hw : 0 < w) (hg : 0 < g) :
    deriv (fun u ↦ w * u / √(1 + w * u / (π * g))) u = w * (1 + w * u / (2 * π * g)) / (√(1 + w * u / (π * g))) ^ 3 := by
  have hder : HasDerivAt (fun u ↦ w * u / √(1 + w * u / (π * g))) _ u :=
    ((hasDerivAt_id' _).const_mul w).fun_div (((((hasDerivAt_id' _).const_mul w).div_const (π * g)).const_add 1).sqrt (by positivity)) (by positivity)
  rw [hder.deriv]
  grind

/-- For the Malkmus width W = (πg/2)(√(1 + 4wu/(πg)) − 1), the derivative with respect to the absorber column u is w/√(1 + 4wu/(πg)). -/
theorem deriv_malkmus_width_wrt_column (u w g : ℝ) (hu : 0 < u) (hw : 0 < w) (hg : 0 < g) :
    deriv (fun u ↦ π * g / 2 * (√(1 + 4 * w * u / (π * g)) - 1)) u = w / √(1 + 4 * w * u / (π * g)) := by
  have hder : HasDerivAt (fun u ↦ π * g / 2 * (√(1 + 4 * w * u / (π * g)) - 1)) _ u :=
    ((((((hasDerivAt_id' _).const_mul (4 * w)).div_const (π * g)).const_add 1).sqrt (by positivity)).sub_const 1).const_mul (π * g / 2)
  rw [hder.deriv]
  field_simp
  ring

end GrowthOfAbsorptionWithAbsorberColumn
